import Mathlib

/-!
# Natural length of a symmetric double-gate body

A depleted, uniformly doped semiconductor body lies between two identical gates at the same voltage. The insulators and interfaces carry no charge, and the field in each insulator points straight across it. The potential in the body is taken as an even parabola in y, the distance from the body centre towards a gate. Imposing Poisson's equation on the line at y then gives the squared natural length λ² = es·ts·tox/(2·eo) + ts²/8 − y²/2 for the variation of the potential from source to drain. Here ts is the thickness of the body and es its permittivity; tox is the thickness of each gate insulator and eo its permittivity. The interface is at y = ts/2 and the centre at y = 0.
-/

open Real

namespace NaturalLengthOfASymmetricDouble

/-- At the interface, y = ts/2, the expression for the squared natural length reduces to es·ts·tox/(2·eo). -/
theorem surface_natural_length_sq (ts tox es eo : ℝ) (hts : 0 < ts) (htox : 0 < tox) (hes : 0 < es) (heo : 0 < eo) :
    es * ts * tox / (2 * eo) + ts ^ 2 / 8 - (ts / 2) ^ 2 / 2 = es * ts * tox / (2 * eo) := by
  ring

/-- The squared natural length for the centre line, divided by that for the interface, equals 1 + eo·ts/(4·es·tox). -/
theorem centre_to_surface_natural_length_sq_ratio (ts tox es eo : ℝ) (hts : 0 < ts) (htox : 0 < tox) (hes : 0 < es) (heo : 0 < eo)
    (hne : es * ts * tox / (2 * eo) + ts ^ 2 / 8 - (ts / 2) ^ 2 / 2 ≠ 0) :
    (es * ts * tox / (2 * eo) + ts ^ 2 / 8 - 0 ^ 2 / 2) / (es * ts * tox / (2 * eo) + ts ^ 2 / 8 - (ts / 2) ^ 2 / 2) = 1 + eo * ts / (4 * es * tox) := by
  grind

end NaturalLengthOfASymmetricDouble
